import Mathlib

/-!
# Drude current and real permittivity of a doped semiconductor

A homogeneous, isotropic doped semiconductor is in an electric field that oscillates as cos(w·t) along a fixed direction, with angular frequency w and time t. Its free electrons follow the Drude equation with one constant scattering time tau, to linear order in the field and without a static magnetic field. The response is local, and the bound charges respond without delay or loss. sig is the dc conductivity, and epsL is the absolute permittivity of the crystal without its free carriers. J is the free-carrier current density at time t, divided by the field amplitude.
-/

open Real

namespace DrudeCurrentAndRealPermittivityOf

/-- The free-carrier current density J, with its cosine and sine parts, satisfies the Drude equation tau·dJ/dt + J = sig·cos(w·t). -/
theorem oscillating_current_satisfies_drude_equation (w tau sig t J : ℝ) (hw : 0 < w) (htau : 0 < tau) (hsig : 0 < sig) (ht : 0 < t)
    (eJ : J = sig * (cos (w * t) + w * tau * sin (w * t)) / (1 + w ^ 2 * tau ^ 2)) :
    tau * deriv (fun t ↦ sig * (cos (w * t) + w * tau * sin (w * t)) / (1 + w ^ 2 * tau ^ 2)) t + J = sig * cos (w * t) := by
  subst eJ
  have hder : HasDerivAt (fun t ↦ sig * (cos (w * t) + w * tau * sin (w * t)) / (1 + w ^ 2 * tau ^ 2)) _ t :=
    ((((hasDerivAt_id' _).const_mul w).cos.fun_add (((hasDerivAt_id' _).const_mul w).sin.const_mul (w * tau))).const_mul sig).div_const (1 + w ^ 2 * tau ^ 2)
  rw [hder.deriv]
  field_simp
  ring

/-- The free-carrier current plus the displacement current equals sig/(1 + w²·tau²) times the field plus epsL − sig·tau/(1 + w²·tau²) times the time derivative of the field. The second coefficient is the real permittivity. -/
theorem total_current_splits_into_field_and_field_derivative_parts (w tau sig epsL t J : ℝ) (hw : 0 < w) (htau : 0 < tau) (hsig : 0 < sig)
    (hepsL : 0 < epsL) (ht : 0 < t)
    (eJ : J = sig * (cos (w * t) + w * tau * sin (w * t)) / (1 + w ^ 2 * tau ^ 2)) :
    J + epsL * deriv (fun t ↦ cos (w * t)) t = sig * cos (w * t) / (1 + w ^ 2 * tau ^ 2) + (epsL - sig * tau / (1 + w ^ 2 * tau ^ 2)) * deriv (fun t ↦ cos (w * t)) t := by
  subst eJ
  have hder : HasDerivAt (fun t ↦ cos (w * t)) _ t :=
    ((hasDerivAt_id' _).const_mul w).cos
  rw [hder.deriv]
  ring

end DrudeCurrentAndRealPermittivityOf
